import Mathlib

/-!
# Surface strains and stresses of an elastic half-space under a ball

A ball is pressed with total force Fs, without friction or adhesion, onto the flat surface of a homogeneous, isotropic, linear elastic half-space. Strains are small, and everything is symmetric about the axis of the force. The half-space has shear modulus mu, Poisson's ratio nu and Young's modulus 2·mu·(1 + nu).

On its surface, r is the distance from the contact centre and p the contact pressure there, so the normal stress is −p. The load inside the circle of radius r, divided by 2πr², is q. The radial and circumferential stresses are sr and st, with tension positive. The radial displacement of the surface outside the contact is ur, positive outward.
-/

open Real

namespace SurfaceStrainsAndStressesOfAn

/-- Under the contact pressure p, Hooke's law turns the surface stresses sr = (1 − 2nu)q − p and st = −(1 − 2nu)q − 2nu·p into the radial strain −(1 − 2nu)(p − q)/(2mu). -/
theorem radial_strain_from_surface_stresses (mu nu p q sr st : ℝ) (hmu : 0 < mu) (hnu : 0 < nu) (hp : 0 < p) (hq : 0 < q)
    (esr : sr = (1 - 2 * nu) * q - p) (est : st = (-(1 - 2 * nu)) * q - 2 * nu * p) :
    (sr - nu * (st - p)) / (2 * mu * (1 + nu)) = (-(1 - 2 * nu)) * (p - q) / (2 * mu) := by
  subst est esr
  field_simp
  ring

/-- For the same stresses and pressure, Hooke's law gives the circumferential strain −(1 − 2nu)q/(2mu). -/
theorem circumferential_strain_from_surface_stresses (mu nu p q sr st : ℝ) (hmu : 0 < mu) (hnu : 0 < nu) (hp : 0 < p) (hq : 0 < q)
    (esr : sr = (1 - 2 * nu) * q - p) (est : st = (-(1 - 2 * nu)) * q - 2 * nu * p) :
    (st - nu * (sr - p)) / (2 * mu * (1 + nu)) = (-(1 - 2 * nu)) * q / (2 * mu) := by
  subst est esr
  field_simp
  ring

/-- For the radial displacement ur = −(1 − 2nu)Fs/(4π·mu·r) outside the contact, Hooke's law with zero normal stress gives the radial stress (1 − 2nu)Fs/(2πr²). -/
theorem radial_stress_from_displacement_outside_contact (r mu nu Fs ur : ℝ) (hr : 0 < r) (hmu : 0 < mu) (hnu : 0 < nu) (hFs : 0 < Fs)
    (hne : 1 - nu ^ 2 ≠ 0) (eur : ur = (-(1 - 2 * nu)) * Fs / (4 * π * mu * r)) :
    2 * mu * (1 + nu) / (1 - nu ^ 2) * (deriv (fun r ↦ (-(1 - 2 * nu)) * Fs / (4 * π * mu * r)) r + nu * ur / r) = (1 - 2 * nu) * Fs / (2 * π * r ^ 2) := by
  subst eur
  have hder : HasDerivAt (fun r ↦ (-(1 - 2 * nu)) * Fs / (4 * π * mu * r)) _ r :=
    (hasDerivAt_const _ ((-(1 - 2 * nu)) * Fs)).fun_div ((hasDerivAt_id' _).const_mul (4 * π * mu)) (by positivity)
  rw [hder.deriv]
  field_simp
  ring

end SurfaceStrainsAndStressesOfAn
